import Mathlib

/-!
# Rate constants in transition path sampling: two-state rate law, mode decay and window variance

A Markov process obeying detailed balance makes rare transitions between disjoint regions A and B. C(tau) is the probability of being in B at time tau after starting in A. Its slope is a sum over relaxation modes, each proportional to gg·exp(−gg·tau), where gg is the mode's relaxation rate. In the two-state limit, ka and kb are the rate constants for A → B and B → A, and C(tau) = ka/(ka + kb)·(1 − exp(−(ka + kb)·tau)).

At a fixed time, C = exp(−ww), where ww = βW is the free-energy cost, in units of the thermal energy, of confining a path's end point to B. Estimating exp(−ww) from m nested windows with equal fractions exp(−ww/m), with nn independent paths in total shared equally among them, gives the first-order relative variance m²·(exp(ww/m) − 1)/nn. These expressions are taken as given.
-/

open Real

namespace RateConstantsInTransitionPathSampling

/-- For positive rate constants ka, kb and positive time tau, the two-state correlation function C(tau) = ka/(ka + kb)·(1 − exp(−(ka + kb)·tau)) satisfies the first-order rate law dC/dtau = ka·(1 − C) − kb·C. -/
theorem two_state_correlation_solves_rate_law (ka kb tau : ℝ) (hka : 0 < ka) (hkb : 0 < kb) (htau : 0 < tau) :
    deriv (fun tau ↦ ka / (ka + kb) * (1 - exp ((-(ka + kb)) * tau))) tau = ka * (1 - ka / (ka + kb) * (1 - exp ((-(ka + kb)) * tau))) - kb * ka / (ka + kb) * (1 - exp ((-(ka + kb)) * tau)) := by
  have hder : HasDerivAt (fun tau ↦ ka / (ka + kb) * (1 - exp ((-(ka + kb)) * tau))) _ tau :=
    (((hasDerivAt_id' _).const_mul (-(ka + kb))).exp.const_sub 1).const_mul (ka / (ka + kb))
  rw [hder.deriv]
  field_simp
  ring

/-- At a fixed positive time tau, the derivative of the mode factor gg·exp(−gg·tau) with respect to the positive relaxation rate gg is (1 − gg·tau)·exp(−gg·tau). -/
theorem deriv_mode_factor_wrt_relaxation_rate (tau gg : ℝ) (htau : 0 < tau) (hgg : 0 < gg) :
    deriv (fun gg ↦ gg * exp ((-gg) * tau)) gg = (1 - gg * tau) * exp ((-gg) * tau) := by
  have hder : HasDerivAt (fun gg ↦ gg * exp ((-gg) * tau)) _ gg :=
    (hasDerivAt_id' _).fun_mul ((hasDerivAt_id' _).fun_neg.mul_const tau).exp
  rw [hder.deriv]
  ring

/-- For positive ww and nn, setting the number of windows m equal to ww = βW in the relative variance m²·(exp(ww/m) − 1)/nn gives (e − 1)·ww²/nn. -/
theorem variance_when_window_count_equals_reduced_free_energy (ww nn : ℝ) (hww : 0 < ww) (hnn : 0 < nn) :
    ww ^ 2 * (exp (ww / ww) - 1) / nn = (exp 1 - 1) * ww ^ 2 / nn := by
  field_simp

end RateConstantsInTransitionPathSampling
